import Mathlib

/-!
# Displacement behind and ahead of the release front in an instantly heated solid

A linear thermoelastic solid, initially at rest, fills z > 0, with a traction-free surface and no lateral strain. At time t = 0 it is heated instantly; the heat stays in place and falls with depth z as exp(−a·z). Here 1/a is the heated depth, p the initial pressure at the surface, rho the density, cs the longitudinal sound speed, and C₁₁ = rho·cs². The normal stress, positive in tension, is σ = C₁₁·∂u/∂z − p·exp(−a·z), where u is the inward displacement. A front travels inward along z = cs·t.

Ahead of it (z > cs·t):
σ = −p·exp(−a·z)·cosh(a·cs·t),
u = [p/(C₁₁·a)]·exp(−a·z)·[cosh(a·cs·t) − 1].

Behind it (z < cs·t):
σ = p·exp(−a·cs·t)·sinh(a·z),
u = [p/(C₁₁·a)]·[exp(−a·cs·t)·cosh(a·z) − exp(−a·z)].

These expressions are taken as given and checked against one another.
-/

open Real

namespace DisplacementBehindAndAheadOfThe

/-- For the displacement ahead of the front, the z derivative of C₁₁·u minus the thermal pressure p·exp(−a·z) equals the compressive stress −p·exp(−a·z)·cosh(a·cs·t). -/
theorem displacement_ahead_of_front_gives_stress (z t a cs p : ℝ) (hz : 0 < z) (ht : 0 < t) (ha : 0 < a) (hcs : 0 < cs) (hp : 0 < p) :
    deriv (fun z ↦ p / a * exp ((-a) * z) * (cosh (a * cs * t) - 1)) z - p * exp ((-a) * z) = (-p) * exp ((-a) * z) * cosh (a * cs * t) := by
  have hder : HasDerivAt (fun z ↦ p / a * exp ((-a) * z) * (cosh (a * cs * t) - 1)) _ z :=
    (((hasDerivAt_id' _).const_mul (-a)).exp.const_mul (p / a)).mul_const (cosh (a * cs * t) - 1)
  rw [hder.deriv]
  field_simp
  ring

/-- For the displacement behind the front, the z derivative of C₁₁·u minus the thermal pressure p·exp(−a·z) equals the tensile stress p·exp(−a·cs·t)·sinh(a·z). -/
theorem displacement_behind_front_gives_stress (z t a cs p : ℝ) (hz : 0 < z) (ht : 0 < t) (ha : 0 < a) (hcs : 0 < cs) (hp : 0 < p) :
    deriv (fun z ↦ p / a * (exp ((-a) * cs * t) * cosh (a * z) - exp ((-a) * z))) z - p * exp ((-a) * z) = p * exp ((-a) * cs * t) * sinh (a * z) := by
  have hder : HasDerivAt (fun z ↦ p / a * (exp ((-a) * cs * t) * cosh (a * z) - exp ((-a) * z))) _ z :=
    ((((hasDerivAt_id' _).const_mul a).cosh.const_mul (exp ((-a) * cs * t))).fun_sub ((hasDerivAt_id' _).const_mul (-a)).exp).const_mul (p / a)
  rw [hder.deriv]
  field_simp
  ring

/-- At t = z/cs, rho·cs times the jump of the velocity ∂u/∂t equals minus the jump of the stress. Both jumps are the value behind the front minus the value ahead of it. -/
theorem momentum_balance_across_front (z a cs p rho : ℝ) (hz : 0 < z) (ha : 0 < a) (hcs : 0 < cs) (hp : 0 < p) (hrho : 0 < rho) :
    rho * cs * deriv (fun t ↦ p / (rho * cs ^ 2 * a) * (exp ((-a) * cs * t) * cosh (a * z) - exp ((-a) * z) - exp ((-a) * z) * (cosh (a * cs * t) - 1))) (z / cs) = -(p * exp ((-a) * cs * (z / cs)) * sinh (a * z) + p * exp ((-a) * z) * cosh (a * cs * (z / cs))) := by
  have hder : HasDerivAt (fun t ↦ p / (rho * cs ^ 2 * a) * (exp ((-a) * cs * t) * cosh (a * z) - exp ((-a) * z) - exp ((-a) * z) * (cosh (a * cs * t) - 1))) _ (z / cs) :=
    (((((hasDerivAt_id' _).const_mul ((-a) * cs)).exp.mul_const (cosh (a * z))).sub_const (exp ((-a) * z))).fun_sub ((((hasDerivAt_id' _).const_mul (a * cs)).cosh.sub_const 1).const_mul (exp ((-a) * z)))).const_mul (p / (rho * cs ^ 2 * a))
  rw [hder.deriv]
  field_simp
  ring

/-- The expression for the displacement behind the front, in units of p/(C₁₁·a), vanishes at z = 0 and t = 0. -/
theorem surface_displacement_initially_zero (a cs : ℝ) (ha : 0 < a) (hcs : 0 < cs) :
    exp ((-a) * cs * 0) * cosh (a * 0) - exp ((-a) * 0) = 0 := by
  norm_num

/-- At t = z/cs, when the front reaches depth z, the displacements behind and ahead of it, in units of p/(C₁₁·a), are equal. -/
theorem displacements_agree_at_front (z a cs : ℝ) (hz : 0 < z) (ha : 0 < a) (hcs : 0 < cs) :
    exp ((-a) * cs * (z / cs)) * cosh (a * z) - exp ((-a) * z) = exp ((-a) * z) * (cosh (a * z) - 1) := by
  field_simp

end DisplacementBehindAndAheadOfThe
